import Mathlib

/-!
# Response of thin-film resistivity to thickness and temperature

Electron paths in a metal film of thickness d start uniformly in depth and isotropically in direction. Each is straight and has length L, unless it first ends at a surface. Thomson's formula for the mean path length, λ_eff = (d/2)(log(L/d) + 3/2), holds in this model for k = d/L ≤ 1 and is taken as given; log is the natural logarithm. The resistivity is ρ = C/λ_eff with constant C, and the bulk value is ρ₀ = C/L, so ρ₀/ρ = (k/2)(log(1/k) + 3/2). The temperature T enters through the assumed law L = A/T with constant A. The comments write w = 1/(log(1/k) + 3/2), the share of total path length in paths not cut by a surface. Logarithmic derivatives of ρ appear as the variable times the derivative of 1/λ_eff (or ρ/ρ₀), multiplied by λ_eff (or ρ₀/ρ), which is assumed nonzero.
-/

open Real

namespace ResponseOfThinFilmResistivityTo

/-- At fixed thickness d, the derivative of Thomson's mean path length λ_eff with respect to the bulk path length L is d/(2L). -/
theorem mean_path_deriv_bulk_path_length (d L : ℝ) (hd : 0 < d) (hL : 0 < L) :
    deriv (fun L ↦ d / 2 * (log (L / d) + 3 / 2)) L = d / (2 * L) := by
  have hder : HasDerivAt (fun L ↦ d / 2 * (log (L / d) + 3 / 2)) _ L :=
    ((((hasDerivAt_id' _).div_const d).log (by positivity)).add_const (3 / 2)).const_mul (d / 2)
  rw [hder.deriv]
  field_simp

/-- The logarithmic derivative of ρ/ρ₀ with respect to the reduced thickness k is ∂log(ρ/ρ₀)/∂log k = −(1 − w). -/
theorem resistivity_log_deriv_reduced_thickness (k : ℝ) (hk : 0 < k) (hne : k / 2 * (log (1 / k) + 3 / 2) ≠ 0)
    (hne1 : log (1 / k) + 3 / 2 ≠ 0) :
    k * deriv (fun k ↦ 1 / (k / 2 * (log (1 / k) + 3 / 2))) k * (k / 2) * (log (1 / k) + 3 / 2) = -(1 - 1 / (log (1 / k) + 3 / 2)) := by
  have hder : HasDerivAt (fun k ↦ 1 / (k / 2 * (log (1 / k) + 3 / 2))) _ k :=
    (hasDerivAt_const _ 1).fun_div (((hasDerivAt_id' _).div_const 2).fun_mul ((((hasDerivAt_const _ 1).fun_div (hasDerivAt_id' _) (by positivity)).log (by positivity)).add_const (3 / 2))) hne
  rw [hder.deriv]
  grind

/-- At fixed thickness d, the logarithmic derivative of the resistivity with respect to the bulk path length L is ∂log ρ/∂log L = −1/(log(L/d) + 3/2), which is −w. -/
theorem resistivity_log_deriv_bulk_path_length (d L : ℝ) (hd : 0 < d) (hL : 0 < L) (hne : d / 2 * (log (L / d) + 3 / 2) ≠ 0)
    (hne1 : log (L / d) + 3 / 2 ≠ 0) :
    L * deriv (fun L ↦ 1 / (d / 2 * (log (L / d) + 3 / 2))) L * (d / 2) * (log (L / d) + 3 / 2) = (-1) / (log (L / d) + 3 / 2) := by
  have hder : HasDerivAt (fun L ↦ 1 / (d / 2 * (log (L / d) + 3 / 2))) _ L :=
    (hasDerivAt_const _ 1).fun_div (((((hasDerivAt_id' _).div_const d).log (by positivity)).add_const (3 / 2)).const_mul (d / 2)) hne
  rw [hder.deriv]
  field_simp
  ring

/-- With L = A/T and fixed thickness d, the logarithmic derivative of the resistivity with respect to temperature is ∂log ρ/∂log T = 1/(log(A/(T·d)) + 3/2), which is w. -/
theorem resistivity_log_deriv_temperature (d T A : ℝ) (hd : 0 < d) (hT : 0 < T) (hA : 0 < A)
    (hne : d / 2 * (log (A / (T * d)) + 3 / 2) ≠ 0) (hne1 : log (A / (T * d)) + 3 / 2 ≠ 0) :
    T * deriv (fun T ↦ 1 / (d / 2 * (log (A / (T * d)) + 3 / 2))) T * (d / 2) * (log (A / (T * d)) + 3 / 2) = 1 / (log (A / (T * d)) + 3 / 2) := by
  have hder : HasDerivAt (fun T ↦ 1 / (d / 2 * (log (A / (T * d)) + 3 / 2))) _ T :=
    (hasDerivAt_const _ 1).fun_div (((((hasDerivAt_const _ A).fun_div ((hasDerivAt_id' _).mul_const d) (by positivity)).log (by positivity)).add_const (3 / 2)).const_mul (d / 2)) hne
  rw [hder.deriv]
  field_simp
  ring

end ResponseOfThinFilmResistivityTo
